import Mathlib

/-!
# Temperature of fastest crystal growth from the melt

A planar crystal–melt interface at temperature T below the melting temperature T_m advances at the speed u = u₀ exp(−E/kT) [1 − exp(−ΔS(T_m − T)/kT)]. Here k is the Boltzmann constant, E the activation energy for attachment and ΔS the entropy of fusion per atom, both constant in T.

The symbols are z = T_m/T, s1 = ΔS/k and g1 = E/(kT_m).

For a prefactor u₀ proportional to Tⁿ with constant n ≥ 0, the speed peaks where (g1 z + n) Q(z) = s1, with Q(z) = (exp(s1(z − 1)) − 1)/z. For a constant prefactor (n = 0), the peak lies at the temperature T₀ with T₀/T_m = 1/(1 + ln(1 + s1/g1)/s1).
-/

open Real

namespace TemperatureOfFastestCrystalGrowthFrom

/-- For the function Q(z) = (exp(s1(z − 1)) − 1)/z of the peak condition, z² times the derivative with respect to z equals exp(w)(w − 1) + 1 + s1 exp(w), where w = s1(z − 1). -/
theorem sq_mul_deriv_peak_condition_function (z s1 : ℝ) (hz : 0 < z) (hs1 : 0 < s1) :
    z ^ 2 * deriv (fun z ↦ (exp (s1 * (z - 1)) - 1) / z) z = exp (s1 * (z - 1)) * (s1 * (z - 1) - 1) + 1 + s1 * exp (s1 * (z - 1)) := by
  have hder : HasDerivAt (fun z ↦ (exp (s1 * (z - 1)) - 1) / z) _ z :=
    ((((hasDerivAt_id' _).sub_const 1).const_mul s1).exp.sub_const 1).fun_div (hasDerivAt_id' _) (by positivity)
  rw [hder.deriv]
  field_simp
  ring

/-- For a constant prefactor, the derivative of the scaled peak temperature T₀/T_m with respect to the scaled activation energy g1, at fixed s1, is 1/(z₀² g1 (g1 + s1)), where z₀ = T_m/T₀ = 1 + ln(1 + s1/g1)/s1. -/
theorem deriv_scaled_peak_temperature_wrt_scaled_activation_energy (s1 g1 : ℝ) (hs1 : 0 < s1) (hg1 : 0 < g1) (hne : 1 + log (1 + s1 / g1) / s1 ≠ 0)
    (hne1 : (1 + log (1 + s1 / g1) / s1) ^ 2 * g1 * (g1 + s1) ≠ 0) :
    deriv (fun g1 ↦ 1 / (1 + log (1 + s1 / g1) / s1)) g1 = 1 / ((1 + log (1 + s1 / g1) / s1) ^ 2 * g1 * (g1 + s1)) := by
  have hder : HasDerivAt (fun g1 ↦ 1 / (1 + log (1 + s1 / g1) / s1)) _ g1 :=
    (hasDerivAt_const _ 1).fun_div ((((((hasDerivAt_const _ s1).fun_div (hasDerivAt_id' _) (by positivity)).const_add 1).log (by positivity)).div_const s1).const_add 1) hne
  rw [hder.deriv]
  field_simp
  ring

end TemperatureOfFastestCrystalGrowthFrom
